import Mathlib

/-!
# Algebraic steps for the C₆ dispersion coefficient in second-order Møller–Plesset theory

Two neutral, spherical atoms, far apart at distance R and without overlap, attract with energy −C₆/R⁶ (atomic units). In second-order Møller–Plesset theory (MP2), C₆ is 6 times the sum, over one orbital excitation on each atom, of the product of the squared z transition dipoles divided by the sum of the two orbital gaps. Partial fractions help turn this into an integral of uncoupled Hartree–Fock polarisabilities over imaginary frequency iu. Here u is positive, and p and q are positive orbital gaps, one on each atom.

In a one-pole model of identical atoms, a is the static polarisability and b the excitation energy, both positive; each atom's squared z transition dipoles sum to ab/2. For MP2, a is the uncoupled polarisability and b the orbital gap; for the fully correlated C₆, they are the true polarisability and excitation energy.
-/

open Real

namespace AlgebraicStepsForTheCDispersion

/-- For positive gaps p, q and positive u, the difference of the pole factors 1/(p² + u²) and 1/(q² + u²) equals q² − p² times their product. -/
theorem partial_fractions_for_two_poles (u p q : ℝ) (hu : 0 < u) (hp : 0 < p) (hq : 0 < q) :
    1 / (p ^ 2 + u ^ 2) - 1 / (q ^ 2 + u ^ 2) = (q ^ 2 - p ^ 2) / ((p ^ 2 + u ^ 2) * (q ^ 2 + u ^ 2)) := by
  field_simp
  ring

/-- For identical one-pole atoms with static polarisability a and excitation energy b, the expression 6(ab/2)²/(2b) for C₆ equals (3/4)a²b. -/
theorem one_pole_c6_from_polarisability_and_excitation_energy (a b : ℝ) (ha : 0 < a) (hb : 0 < b) :
    6 * (a * b / 2) ^ 2 / (2 * b) = 3 / 4 * a ^ 2 * b := by
  field_simp
  ring

end AlgebraicStepsForTheCDispersion
